import Mathlib

/-!
# Relaxation of the bottom facet width in a V-groove: partial fractions and comparison with the linearised rate

A crystal grows in a symmetric V-groove whose facets stay flat: two sidewalls at an angle θ to the horizontal (0 < θ < π/2) and a horizontal bottom facet of width l. The vapour makes the sidewalls rise faster than the bottom by a constant vertical rate R > 0. Capillary surface diffusion adds K/l³ to the growth rate of the bottom, with K > 0 constant. The width is taken to obey dl/dt = a(K/l³ − R), where t is time and a = 2 cot θ, so the steady width is l* = (K/R)^(1/3).

The variable u = l/l* is the facet width in units of the steady width. With the relaxation time τ = l*/(3aR), the rate equation reads τ du/dt = (1 − u³)/(3u³). Its linearisation about u = 1 is τ du/dt = 1 − u.
-/

open Real

namespace RelaxationOfTheBottomFacetWidth

/-- For a positive reduced width u ≠ 1, the expression 3u³/(1 − u³), which is (dt/du)/τ in the separated rate equation, has the partial fraction decomposition −3 + 1/(1 − u) + (u + 2)/(u² + u + 1). -/
theorem time_per_reduced_width_partial_fractions (u : ℝ) (hu : 0 < u) (hne : 1 - u ^ 3 ≠ 0) (hne1 : 1 - u ≠ 0) :
    3 * u ^ 3 / (1 - u ^ 3) = (-3) + 1 / (1 - u) + (u + 2) / (u ^ 2 + u + 1) := by
  field_simp
  ring

/-- For a positive reduced width u ≠ 1, the full rate of change of the width, (1 − u³)/(3u³), divided by the linearised rate 1 − u equals (u² + u + 1)/(3u³). -/
theorem ratio_of_full_to_linearised_width_rate (u : ℝ) (hu : 0 < u) (hne : 1 - u ≠ 0) :
    (1 - u ^ 3) / (3 * u ^ 3) / (1 - u) = (u ^ 2 + u + 1) / (3 * u ^ 3) := by
  field_simp
  ring

end RelaxationOfTheBottomFacetWidth
